import Mathlib

/-!
# Creeping flow past a sphere with slip

A rigid sphere of radius a is held in a steady, incompressible creeping gas flow that has speed U far away. At distance r from the centre and polar angle th from the direction of the far flow, the radial velocity is U cos th (1 − 2pc/r + 2qc/r³) and the polar velocity is −U sin th (1 − pc/r − qc/r³), with constants pc and qc. The gas has viscosity visc, and tau is its shear stress (the rθ component). At the surface, no gas passes through and the polar velocity is b/visc times tau, where b is the slip length; ps and qs are the values of pc and qc for these conditions. The drag is 6π·visc·a·U/C, with the slip correction C = (1 + 3β)/(1 + 2β) and β = b/a. A change of conditions takes β from x to y.
-/

open Real

namespace CreepingFlowPastASphereWith

/-- The divergence of the flow velocity, written in spherical coordinates, is zero away from the axis. -/
theorem velocity_divergence_eq_zero (r th U pc qc : ℝ) (hr : 0 < r) (hth : 0 < th) (hU : 0 < U) (hpc : 0 < pc) (hqc : 0 < qc)
    (hne : r * sin th ≠ 0) :
    deriv (fun r ↦ r ^ 2 * (U * cos th * (1 - 2 * pc / r + 2 * qc / r ^ 3))) r / r ^ 2 + deriv (fun th ↦ sin th * ((-U) * sin th * (1 - pc / r - qc / r ^ 3))) th / (r * sin th) = 0 := by
  have hder1 : HasDerivAt (fun r ↦ r ^ 2 * (U * cos th * (1 - 2 * pc / r + 2 * qc / r ^ 3))) _ r :=
    ((hasDerivAt_id' _).fun_pow 2).fun_mul (((((hasDerivAt_const _ (2 * pc)).fun_div (hasDerivAt_id' _) (by positivity)).const_sub 1).fun_add ((hasDerivAt_const _ (2 * qc)).fun_div ((hasDerivAt_id' _).fun_pow 3) (by positivity))).const_mul (U * cos th))
  have hder2 : HasDerivAt (fun th ↦ sin th * ((-U) * sin th * (1 - pc / r - qc / r ^ 3))) _ th :=
    (hasDerivAt_id' _).sin.fun_mul (((hasDerivAt_id' _).sin.const_mul (-U)).mul_const (1 - pc / r - qc / r ^ 3))
  rw [hder1.deriv, hder2.deriv]
  grind

/-- The shear stress of the flow is −6 visc U qc sin th / r⁴. The constant pc drops out. -/
theorem shear_stress_eq (r th U pc qc visc tau : ℝ) (hr : 0 < r) (hth : 0 < th) (hU : 0 < U) (hpc : 0 < pc)
    (hqc : 0 < qc) (hvisc : 0 < visc)
    (etau : tau = visc * (r * deriv (fun r ↦ (-U) * sin th * (1 - pc / r - qc / r ^ 3) / r) r + deriv (fun th ↦ U * cos th * (1 - 2 * pc / r + 2 * qc / r ^ 3)) th / r)) :
    tau = (-6) * visc * U * qc * sin th / r ^ 4 := by
  subst etau
  have hder1 : HasDerivAt (fun r ↦ (-U) * sin th * (1 - pc / r - qc / r ^ 3) / r) _ r :=
    (((((hasDerivAt_const _ pc).fun_div (hasDerivAt_id' _) (by positivity)).const_sub 1).fun_sub ((hasDerivAt_const _ qc).fun_div ((hasDerivAt_id' _).fun_pow 3) (by positivity))).const_mul ((-U) * sin th)).fun_div (hasDerivAt_id' _) (by positivity)
  have hder2 : HasDerivAt (fun th ↦ U * cos th * (1 - 2 * pc / r + 2 * qc / r ^ 3)) _ th :=
    ((hasDerivAt_id' _).cos.const_mul U).mul_const (1 - 2 * pc / r + 2 * qc / r ^ 3)
  rw [hder1.deriv, hder2.deriv]
  field_simp
  ring

/-- With the constants ps and qs, the radial velocity is zero at the surface of the sphere. -/
theorem radial_velocity_at_surface_eq_zero (th a b U ps qs : ℝ) (hth : 0 < th) (ha : 0 < a) (hb : 0 < b) (hU : 0 < U)
    (eps : ps = 3 * a * (1 + 2 * b / a) / (4 * (1 + 3 * b / a)))
    (eqs : qs = a ^ 3 / (4 * (1 + 3 * b / a))) :
    U * cos th * (1 - 2 * ps / a + 2 * qs / a ^ 3) = 0 := by
  subst eqs eps
  field_simp
  ring

/-- When the ratio of slip length to radius goes from x to y, the relative change of the slip correction is (y − x)/((1 + 2y)(1 + 3x)). -/
theorem relative_change_of_slip_correction (x y : ℝ) (hx : 0 < x) (hy : 0 < y) :
    (1 + 3 * y) / (1 + 2 * y) / ((1 + 3 * x) / (1 + 2 * x)) - 1 = (y - x) / ((1 + 2 * y) * (1 + 3 * x)) := by
  field_simp
  ring

end CreepingFlowPastASphereWith
